import Mathlib

/-!
# Infrared absorption from the dipole correlation spectrum and a quantum correction factor

A weak wave of angular frequency w and electric amplitude Ef crosses a volume Vv of an isotropic, nonmagnetic medium in thermal equilibrium, with refractive index nn. In SI units, hb is ħ, ep is ε₀, cc is the vacuum speed of light, b = 1/(k_B·T), and x = b·hb·w. Sx is the spectrum S(w) of the dipole autocorrelation function.

Taken as given are detailed balance, S(−w) = exp(−x)·Sx; the golden-rule net absorbed power, W = (π·Ef²·w/(2·hb))·(Sx − S(−w))/(6π); the intensity, I = nn·ep·cc·Ef²/2; and the absorption coefficient, α = W/(Vv·I).

For a harmonic mode, w is instead the mode's angular frequency, and cos(w·t)/(b·w²) is the classical autocorrelation of its mass-weighted coordinate at time t. The classical response function is −b times its time derivative.

QSx is the correction factor Q_S(x) = 2/(1 + exp(−x)), which multiplies the classical spectrum to approximate the quantum one.
-/

open Real

namespace InfraredAbsorptionFromTheDipoleCorrelation

/-- With the golden-rule net power W and the intensity I, the product of the absorption coefficient W/(Vv·I) and the refractive index equals w·(1 − exp(−x))·Sx/(6·ep·hb·cc·Vv), independent of the field amplitude. -/
theorem index_times_absorption_from_power_balance (w x Ef Sx hb Vv nn ep cc : ℝ) (hw : 0 < w) (hx : 0 < x) (hEf : 0 < Ef) (hSx : 0 < Sx)
    (hhb : 0 < hb) (hVv : 0 < Vv) (hnn : 0 < nn) (hep : 0 < ep) (hcc : 0 < cc) :
    π * Ef ^ 2 * w / (2 * hb) * (Sx - exp (-x) * Sx) / (6 * π) / (Vv * nn * ep * cc * Ef ^ 2 / 2) * nn = w * (1 - exp (-x)) * Sx / (6 * ep * hb * cc * Vv) := by
  field_simp

/-- For t > 0, −b times the time derivative of the classical autocorrelation cos(w·t)/(b·w²) of a harmonic mode equals sin(w·t)/w, independent of temperature. -/
theorem harmonic_mode_response_from_classical_correlation (t w b : ℝ) (ht : 0 < t) (hw : 0 < w) (hb : 0 < b) :
    (-b) * deriv (fun t ↦ cos (w * t) / (b * w ^ 2)) t = sin (w * t) / w := by
  have hder : HasDerivAt (fun t ↦ cos (w * t) / (b * w ^ 2)) _ t :=
    ((hasDerivAt_id' _).const_mul w).cos.div_const (b * w ^ 2)
  rw [hder.deriv]
  field_simp

end InfraredAbsorptionFromTheDipoleCorrelation
